import Mathlib

/-!
# Casida response of a two-electron well with a frequency-dependent kernel

Two singlet electrons occupy a one-dimensional well x²/2+γx⁴ with contact repulsion λδ(x₁−x₂), in oscillator units. Here ga = γ, gb = g = λ/√(2π), t scales both, and s is the squared frequency. One particle-hole pair is kept, with Kohn–Sham gap yw = ν, kernel matrix element yv = K and Kohn–Sham response 4ν/(s−ν²). First-order adiabatic exchange gives ν = 2+9γ−5g/8 and K = 3g/16. First-order perturbation theory gives single and double excitation energies ω_S = 2+9γ−g/4 and ω_D = 2+6γ−g/4, coupled by V = g/4. The frequency-dependent Casida matrix is taken as Ω(s) = ya+yc²/(s−yd), with ya = ω_S²+V², yd = ω_D²+V², yc = V(ω_S+ω_D). The roots of Ppol = (s−ya)(s−yd)−yc² solve Ω(s) = s. The response to x₁²+x₂² is 2u²/(s−Ω(s)), with u the pair's probe amplitude; wrongly normalising the Casida vector to one at each root gives 2u²(dPpol/ds)/Ppol.
-/

open Real

namespace CasidaResponseOfATwoElectron

/-- For positive s, gap ν and kernel element K, and nonzero denominators, the one-pair Dyson response 1/((s−ν²)/(4ν) − K) equals 4ν/(s − ν² − 4νK). -/
theorem one_pair_dyson_response_has_casida_form (s yw yv : ℝ) (hs : 0 < s) (hyw : 0 < yw) (hyv : 0 < yv)
    (hne : (s - yw ^ 2) / (4 * yw) - yv ≠ 0) (hne1 : s - yw ^ 2 - 4 * yw * yv ≠ 0) :
    1 / ((s - yw ^ 2) / (4 * yw) - yv) = 2 * (2 * yw) / (s - yw ^ 2 - 4 * yw * yv) := by
  field_simp
  ring

/-- With γ and g both scaled by t, the adiabatic-exchange Casida matrix ν² + 4νK has derivative 36γ − g with respect to t at t = 0. -/
theorem adiabatic_casida_matrix_first_order_term (ga gb : ℝ) (hga : 0 < ga) (hgb : 0 < gb) :
    deriv (fun t ↦ (2 + 9 * ga * t - 5 * gb * t / 8) ^ 2 + 4 * (2 + 9 * ga * t - 5 * gb * t / 8) * (3 * gb * t / 16)) 0 = 36 * ga - gb := by
  have hder : HasDerivAt (fun t ↦ (2 + 9 * ga * t - 5 * gb * t / 8) ^ 2 + 4 * (2 + 9 * ga * t - 5 * gb * t / 8) * (3 * gb * t / 16)) _ 0 :=
    (((((hasDerivAt_id' _).const_mul (9 * ga)).const_add 2).fun_sub (((hasDerivAt_id' _).const_mul (5 * gb)).div_const 8)).fun_pow 2).fun_add ((((((hasDerivAt_id' _).const_mul (9 * ga)).const_add 2).fun_sub (((hasDerivAt_id' _).const_mul (5 * gb)).div_const 8)).const_mul 4).fun_mul (((hasDerivAt_id' _).const_mul (3 * gb)).div_const 16))
  rw [hder.deriv]
  ring

/-- With γ and g both scaled by t, the constant part ω_S² + V² of the frequency-dependent Casida matrix has derivative 36γ − g with respect to t at t = 0. -/
theorem casida_constant_part_first_order_term (ga gb : ℝ) (hga : 0 < ga) (hgb : 0 < gb) :
    deriv (fun t ↦ (2 + 9 * ga * t - gb * t / 4) ^ 2 + (gb * t / 4) ^ 2) 0 = 36 * ga - gb := by
  have hder : HasDerivAt (fun t ↦ (2 + 9 * ga * t - gb * t / 4) ^ 2 + (gb * t / 4) ^ 2) _ 0 :=
    (((((hasDerivAt_id' _).const_mul (9 * ga)).const_add 2).fun_sub (((hasDerivAt_id' _).const_mul gb).div_const 4)).fun_pow 2).fun_add ((((hasDerivAt_id' _).const_mul gb).div_const 4).fun_pow 2)
  rw [hder.deriv]
  ring

/-- For positive s, ya, yc and yd, and nonzero denominators, (dPpol/ds)/Ppol − 1/(s − Ω(s)) = (s − ya)/Ppol. This is the unit-normalised response minus the Casida response, both divided by 2u². -/
theorem unit_normalised_response_minus_casida_response (s ya yc yd Ppol : ℝ) (hs : 0 < s) (hya : 0 < ya) (hyc : 0 < yc) (hyd : 0 < yd)
    (hne : Ppol ≠ 0) (hne1 : s - ya - yc ^ 2 / (s - yd) ≠ 0) (hne2 : s - yd ≠ 0)
    (ePpol : Ppol = (s - ya) * (s - yd) - yc ^ 2) :
    deriv (fun s ↦ (s - ya) * (s - yd) - yc ^ 2) s / Ppol - 1 / (s - ya - yc ^ 2 / (s - yd)) = (s - ya) / Ppol := by
  subst ePpol
  have hder : HasDerivAt (fun s ↦ (s - ya) * (s - yd) - yc ^ 2) _ s :=
    (((hasDerivAt_id' _).sub_const ya).fun_mul ((hasDerivAt_id' _).sub_const yd)).sub_const (yc ^ 2)
  rw [hder.deriv]
  field_simp
  ring

end CasidaResponseOfATwoElectron
